import Mathlib

/-!
# Transfer coefficient under a quadratic activation law

A one-electron reduction at an electrode has the rate constant k = Z·exp(−ΔG‡/(RT)) with constant prefactor Z. The molar activation energy is assumed to follow the quadratic law ΔG‡ = g·(1 + y/(4g))². Here g > 0 is the molar barrier at the standard potential E⁰ of the step, and y = F(E − E⁰) is the electrode potential E relative to E⁰, multiplied by the Faraday constant F. The transfer coefficient α = −(RT/F)·d ln k/dE is then the derivative of ΔG‡ with respect to y. The symbol d = FΔ stands for a potential interval of width Δ > 0, which extends from y down to y − d.
-/

open Real

namespace TransferCoefficientUnderAQuadraticActivation

/-- For a potential positive of E⁰, the derivative of the quadratic barrier with respect to y, which is the transfer coefficient, equals 1/2 + y/(8g). -/
theorem deriv_quadratic_barrier (g y : ℝ) (hg : 0 < g) (hy : 0 < y) :
    deriv (fun y ↦ g * (1 + y / (4 * g)) ^ 2) y = 1 / 2 + y / (8 * g) := by
  have hder : HasDerivAt (fun y ↦ g * (1 + y / (4 * g)) ^ 2) _ y :=
    ((((hasDerivAt_id' _).div_const (4 * g)).const_add 1).fun_pow 2).const_mul g
  rw [hder.deriv]
  grind

/-- The mean slope of the quadratic barrier between y − d and y, with y positive, equals the transfer coefficient expression 1/2 + y/(8g) evaluated at the midpoint y − d/2. -/
theorem chord_slope_quadratic_barrier_eq_midpoint (g y d : ℝ) (hg : 0 < g) (hy : 0 < y) (hd : 0 < d) :
    (g * (1 + y / (4 * g)) ^ 2 - g * (1 + (y - d) / (4 * g)) ^ 2) / d = 1 / 2 + (y - d / 2) / (8 * g) := by
  field_simp
  ring

end TransferCoefficientUnderAQuadraticActivation
